import Mathlib

/-!
# Source terms of the two-particle sector in a Fock-space coupled-cluster model of Au⁺, Au and Au⁻

Fock-space coupled cluster is applied to a model of Au⁺, Au and Au⁻ with hole orbital d and particle orbitals s (active) and v (inactive). Ps and Pev are the orbital energies ε_s and ε_v, Pk the s–v coupling κ, Pg the coupling g of the pair excitation d²→s², and PDl its diagonal energy Δ. PE and PE1 are the energies E₀ (Au⁺) and E₁ (Au). Ptau is the vacuum pair amplitude τ. Pt and Py are the one-particle-sector amplitudes t (s→v) and y (s→v with pair excitation).

The premises are that sector's equations, with (2) solved for ε_v and (3) for Δ:
(1) E₁ = ε_s+κt,
(2) κ+(ε_v+E₀−E₁)t+gy = 0,
(3) −κτ+(ε_v+Δ−E₀−E₁)y = 0.

The quantities f₁ and f₃ are entries of the source vector in the two-particle (Au⁻) amplitude equation. The hypotheses take ε_s, E₀, t, y, τ positive, whereas the gold model's values are negative.
-/

open Real

namespace SourceTermsOfTheTwoParticle

/-- For positive ε_s, κ, g, t, y and E₀ that satisfy the one-particle equations (1) and (2), the source entry f₁ = √2[κ + (ε_v + E₀ − E₁)t] equals −√2·gy. -/
theorem first_source_entry_of_two_particle_sector (Ps Pk Pg Pt Py PE PE1 Pev : ℝ) (hPs : 0 < Ps) (hPk : 0 < Pk) (hPg : 0 < Pg)
    (hPt : 0 < Pt) (hPy : 0 < Py) (hPE : 0 < PE) (ePE1 : PE1 = Ps + Pk * Pt)
    (ePev : Pev = PE1 - PE - (Pk + Pg * Py) / Pt) :
    √2 * (Pk + (Pev + PE - PE1) * Pt) = (-√2) * Pg * Py := by
  subst ePev ePE1
  field_simp
  ring

/-- For positive ε_s, κ, g, t, y, τ and E₀ that satisfy the one-particle equations (1), (2) and (3), the source entry f₃ = 2t[−κτ + (2ε_v + Δ − 2E₁)y] equals −2y(κ + gy). -/
theorem third_source_entry_of_two_particle_sector (Ps Pk Pg Pt Py Ptau PE PE1 Pev PDl : ℝ) (hPs : 0 < Ps) (hPk : 0 < Pk) (hPg : 0 < Pg)
    (hPt : 0 < Pt) (hPy : 0 < Py) (hPtau : 0 < Ptau) (hPE : 0 < PE)
    (ePE1 : PE1 = Ps + Pk * Pt) (ePev : Pev = PE1 - PE - (Pk + Pg * Py) / Pt)
    (ePDl : PDl = PE1 - Pev + PE + Pk * Ptau / Py) :
    2 * Pt * ((-Pk) * Ptau + (2 * Pev + PDl - 2 * PE1) * Py) = (-2) * Py * (Pk + Pg * Py) := by
  subst ePDl ePev ePE1
  field_simp
  ring

end SourceTermsOfTheTwoParticle
